import Mathlib

/-!
# Energy per added atom of an interstitial dislocation loop

A circular interstitial loop of radius r lies in an infinite, unstressed, isotropic linear elastic crystal with shear modulus mm and Poisson ratio v. Its Burgers vector, of length bb, is normal to the loop plane; g is the fault energy per area and ov the volume per atom. The core parameter rc sets the logarithm log(8r/rc) in the loop energy. The finite-core correction assumes an edge step smeared by a kernel with Fourier transform exp(−qζ) at wavenumber q, where ζ = rc/(2e) is the core half-width.

The inserted matter pushes the two half-crystals apart. For one Fourier component, w is the amplitude of the normal displacement at the surface of a half-crystal, k the wavenumber, xx the position along the surface and z the depth below it.
-/

open Real

namespace EnergyPerAddedAtomOfAn

/-- At the surface z = 0, the depth derivative of the tangential displacement is minus the derivative of the normal displacement along the surface. The shear strain is therefore zero there. -/
theorem shear_strain_vanishes_at_surface (v xx k w : ℝ) (hv : 0 < v) (hxx : 0 < xx) (hk : 0 < k) (hw : 0 < w)
    (hne : 2 * (1 - v) ≠ 0) :
    deriv (fun z ↦ w * (k * z - 1 + 2 * v) / (2 * (1 - v)) * exp ((-k) * z) * sin (k * xx)) 0 = -deriv (fun xx ↦ w * (1 + k * 0 / (2 * (1 - v))) * exp ((-k) * 0) * cos (k * xx)) xx := by
  have hder1 : HasDerivAt (fun z ↦ w * (k * z - 1 + 2 * v) / (2 * (1 - v)) * exp ((-k) * z) * sin (k * xx)) _ 0 :=
    (((((((hasDerivAt_id' _).const_mul k).sub_const 1).add_const (2 * v)).const_mul w).div_const (2 * (1 - v))).fun_mul ((hasDerivAt_id' _).const_mul (-k)).exp).mul_const (sin (k * xx))
  have hder2 : HasDerivAt (fun xx ↦ w * (1 + k * 0 / (2 * (1 - v))) * exp ((-k) * 0) * cos (k * xx)) _ xx :=
    ((hasDerivAt_id' _).const_mul k).cos.const_mul (w * (1 + k * 0 / (2 * (1 - v))) * exp ((-k) * 0))
  rw [hder1.deriv, hder2.deriv]
  grind

/-- The radius derivative of the thin-core loop energy, divided by that of the number of inserted atoms, is the energy per added atom. It is the sum of a constant fault term and a dislocation line term proportional to log(8r/rc)/r. -/
theorem thin_core_energy_per_added_atom (v r g mm bb rc ov : ℝ) (hv : 0 < v) (hr : 0 < r) (hg : 0 < g) (hmm : 0 < mm)
    (hbb : 0 < bb) (hrc : 0 < rc) (hov : 0 < ov)
    (hne : deriv (fun r ↦ π * r ^ 2 * bb / ov) r ≠ 0) (hne1 : 2 * (1 - v) ≠ 0)
    (hne2 : 4 * π * (1 - v) * r ≠ 0) :
    deriv (fun r ↦ π * r ^ 2 * g + mm * bb ^ 2 * r * (log (8 * r / rc) - 1) / (2 * (1 - v))) r / deriv (fun r ↦ π * r ^ 2 * bb / ov) r = g * ov / bb + mm * bb * ov * log (8 * r / rc) / (4 * π * (1 - v) * r) := by
  have hder1 : HasDerivAt (fun r ↦ π * r ^ 2 * g + mm * bb ^ 2 * r * (log (8 * r / rc) - 1) / (2 * (1 - v))) _ r :=
    ((((hasDerivAt_id' _).fun_pow 2).const_mul π).mul_const g).fun_add ((((hasDerivAt_id' _).const_mul (mm * bb ^ 2)).fun_mul (((((hasDerivAt_id' _).const_mul 8).div_const rc).log (by positivity)).sub_const 1)).div_const (2 * (1 - v)))
  have hder2 : HasDerivAt (fun r ↦ π * r ^ 2 * bb / ov) _ r :=
    ((((hasDerivAt_id' _).fun_pow 2).const_mul π).mul_const bb).div_const ov
  rw [hder1.deriv, hder2.deriv]
  field_simp
  ring

/-- The radius derivative of the first finite-core correction to the loop energy, divided by the number of atoms inserted per unit increase in radius, gives the corresponding correction to the energy per added atom. -/
theorem core_correction_to_energy_per_added_atom (v r mm bb rc ov : ℝ) (hv : 0 < v) (hr : 0 < r) (hmm : 0 < mm) (hbb : 0 < bb)
    (hrc : 0 < rc) (hov : 0 < ov) (hne : 2 * (1 - v) ≠ 0) (hne1 : 4 * π * (1 - v) * r ≠ 0) :
    deriv (fun r ↦ mm * bb ^ 2 * r / (2 * (1 - v)) * rc ^ 2 / (16 * exp 2 * r ^ 2) * (3 * log (8 * r / rc) + 2)) r / (2 * π * r * bb / ov) = (-mm) * bb * ov / (4 * π * (1 - v) * r) * rc ^ 2 / (16 * exp 2 * r ^ 2) * (3 * log (8 * r / rc) - 1) := by
  have hder : HasDerivAt (fun r ↦ mm * bb ^ 2 * r / (2 * (1 - v)) * rc ^ 2 / (16 * exp 2 * r ^ 2) * (3 * log (8 * r / rc) + 2)) _ r :=
    (((((hasDerivAt_id' _).const_mul (mm * bb ^ 2)).div_const (2 * (1 - v))).mul_const (rc ^ 2)).fun_div (((hasDerivAt_id' _).fun_pow 2).const_mul (16 * exp 2)) (by positivity)).fun_mul ((((((hasDerivAt_id' _).const_mul 8).div_const rc).log (by positivity)).const_mul 3).add_const 2)
  rw [hder.deriv]
  field_simp
  ring

end EnergyPerAddedAtomOfAn
